import Mathlib

/-!
# Density and wall coverage for a precursor pulse in an adsorbing plug-flow channel

A square precursor pulse (inlet density n₀, duration t) crosses an isothermal plug-flow channel (length L, wall area S, speed u, volume flow Q) without axial diffusion. The initially empty wall has N sites per area and irreversibly adsorbs the flux kn(1−θ), with n the gas density, θ the filled fraction of sites and k the rate velocity.

Xs = kS/Q is the scaled channel length and Ts = kn₀t/N the scaled pulse length. At position x and time s, xi = Xs·x/L is the scaled position and tau = (kn₀/N)(s−x/u) the scaled time since the pulse front arrived there.

With D = exp(tau)+exp(xi)−1, assumed nonzero, the closed forms for n/n₀ and θ are cs = exp(tau)/D and ths = (exp(tau)−1)/D. ces is cs at the outlet at the pulse's end (xi = Xs, tau = Ts).
-/

open Real

namespace DensityAndWallCoverageForA

/-- For positive xi and tau, the closed forms for density and coverage satisfy the scaled gas balance ∂cs/∂xi = −cs·(1 − ths). -/
theorem density_satisfies_gas_balance (xi tau cs ths : ℝ) (hxi : 0 < xi) (htau : 0 < tau) (hne : exp tau + exp xi - 1 ≠ 0)
    (ecs : cs = exp tau / (exp tau + exp xi - 1))
    (eths : ths = (exp tau - 1) / (exp tau + exp xi - 1)) :
    deriv (fun xi ↦ exp tau / (exp tau + exp xi - 1)) xi = (-cs) * (1 - ths) := by
  subst eths ecs
  have hder : HasDerivAt (fun xi ↦ exp tau / (exp tau + exp xi - 1)) _ xi :=
    (hasDerivAt_const _ (exp tau)).fun_div (((hasDerivAt_id' _).exp.const_add (exp tau)).sub_const 1) hne
  rw [hder.deriv]
  field_simp
  ring

/-- For positive xi and tau, the closed forms for density and coverage satisfy the scaled wall balance ∂ths/∂tau = cs·(1 − ths). -/
theorem coverage_satisfies_adsorption_balance (xi tau cs ths : ℝ) (hxi : 0 < xi) (htau : 0 < tau) (hne : exp tau + exp xi - 1 ≠ 0)
    (ecs : cs = exp tau / (exp tau + exp xi - 1))
    (eths : ths = (exp tau - 1) / (exp tau + exp xi - 1)) :
    deriv (fun tau ↦ (exp tau - 1) / (exp tau + exp xi - 1)) tau = cs * (1 - ths) := by
  subst eths ecs
  have hder : HasDerivAt (fun tau ↦ (exp tau - 1) / (exp tau + exp xi - 1)) _ tau :=
    ((hasDerivAt_id' _).exp.sub_const 1).fun_div (((hasDerivAt_id' _).exp.add_const (exp xi)).sub_const 1) hne
  rw [hder.deriv]
  field_simp

/-- At the inlet, xi = 0, the closed form for the scaled density equals 1 for every positive tau. -/
theorem scaled_density_is_one_at_inlet (tau : ℝ) (htau : 0 < tau) (hne : exp tau + exp 0 - 1 ≠ 0) :
    exp tau / (exp tau + exp 0 - 1) = 1 := by
  norm_num

/-- When the pulse front arrives, tau = 0, the closed form for the coverage equals 0 at every positive xi. -/
theorem coverage_is_zero_at_pulse_front (xi : ℝ) (hxi : 0 < xi) (hne : exp 0 + exp xi - 1 ≠ 0) :
    (exp 0 - 1) / (exp 0 + exp xi - 1) = 0 := by
  norm_num

/-- For positive Xs and Ts, the product Ts·ces·(1 − ces) equals (1 − exp(−Xs))·Ts times the derivative of the final outlet coverage with respect to Ts at fixed Xs. The final outlet coverage is ths at xi = Xs, tau = Ts. -/
theorem outlet_density_related_to_coverage_derivative (Xs Ts ces : ℝ) (hXs : 0 < Xs) (hTs : 0 < Ts) (hne : exp Ts + exp Xs - 1 ≠ 0)
    (eces : ces = exp Ts / (exp Ts + exp Xs - 1)) :
    Ts * ces * (1 - ces) = (1 - exp (-Xs)) * Ts * deriv (fun Ts ↦ (exp Ts - 1) / (exp Ts + exp Xs - 1)) Ts := by
  subst eces
  have hder : HasDerivAt (fun Ts ↦ (exp Ts - 1) / (exp Ts + exp Xs - 1)) _ Ts :=
    ((hasDerivAt_id' _).exp.sub_const 1).fun_div (((hasDerivAt_id' _).exp.add_const (exp Xs)).sub_const 1) hne
  rw [hder.deriv]
  simp only [Real.exp_add, Real.exp_sub, Real.exp_neg]
  field_simp
  ring

end DensityAndWallCoverageForA
